import Mathlib

/-!
# Area resistance of a porous hydrogen anode

A porous layer of thickness Ls oxidises hydrogen in a steady, one-dimensional, isothermal state with uniform composition and kinetics linear in the overpotential. Current enters through the electron-conducting solid at the collector and leaves through the ionomer at the separator. The effective conductivities are sig for the solid and kap for the ionomer; p1 = Ls/sig and p2 = Ls/kap are the area resistances of the two phases. The dimensionless number v is the positive square root of (p1 + p2)/r_c, where r_c is the overpotential divided by the applied current density for a reaction spread evenly over the layer. The area resistance of the layer is the potential of the solid at the collector minus that of the ionomer at the separator, divided by the applied current density, with the solid's potential shifted so that the overpotential (solid minus ionomer) is zero at equilibrium.
-/

open Real

namespace AreaResistanceOfAPorousHydrogen

/-- Over the common denominator (p1 + p2)·v·sinh v, the hyperbolic terms from the overpotential at the separator and from the ohmic drop in the solid have numerators that combine to 2·p1·p2 + (p1² + p2²)·cosh v. -/
theorem hyperbolic_numerators_of_area_resistance_combine (v p1 p2 : ℝ) (hv : 0 < v) (hp1 : 0 < p1) (hp2 : 0 < p2) :
    (p2 * cosh v + p1) * (p1 + p2) - p1 * (p2 - p1) * (cosh v - 1) = 2 * p1 * p2 + (p1 ^ 2 + p2 ^ 2) * cosh v := by
  ring

/-- The expression for the layer's area resistance in terms of the phase resistances Ls/sig and Ls/kap equals the expression in terms of the thickness and the two conductivities. -/
theorem area_resistance_from_phase_resistances_eq_from_conductivities (v kap sig Ls : ℝ) (hv : 0 < v) (hkap : 0 < kap) (hsig : 0 < sig) (hLs : 0 < Ls) :
    (Ls / sig * (Ls / kap) + (2 * (Ls / sig) * (Ls / kap) + ((Ls / sig) ^ 2 + (Ls / kap) ^ 2) * cosh v) / (v * sinh v)) / (Ls / sig + Ls / kap) = Ls / (kap + sig) * (1 + (2 + (sig / kap + kap / sig) * cosh v) / (v * sinh v)) := by
  field_simp
  ring

end AreaResistanceOfAPorousHydrogen
